import Mathlib

/-!
# Iterating towards an invariant curve in fast–slow kinetics

In a model with slow variable x and fast variable y, dx/dt = f and ep·dy/dt = g, a curve y(x) is invariant if g = ep·(dy/dx)·f along it. An iteration puts the slope of the previous curve in place of dy/dx and solves for y.

The first example has f = −x + (x + cc)·y and g = x − (x + 1)·y, with a constant cc > 0. Here pp is the supplied slope and Ysol the resulting y.

The second is a surface reaction A ⇌ B → C with first-order steps at constant temperature, without supply from the gas or desorption. The rate constants are a1 for A → B, ar for B → A and a2 for B → C, and aK = ar + a2. For trial lines b = mm·a and b = qq·a between the areal densities a of A and b of B, one iteration turns the slope mm into Map.
-/

open Real

namespace IteratingTowardsAnInvariantCurveIn

/-- In the first example, the derivative of the new fast value with respect to the supplied slope pp, at fixed x and ep, is ep·f/(∂g/∂y − ep·pp·∂f/∂y), with f taken at y = Ysol. -/
theorem deriv_fast_value_wrt_supplied_slope (ep x pp cc Ysol : ℝ) (hep : 0 < ep) (hx : 0 < x) (hpp : 0 < pp) (hcc : 0 < cc)
    (hne : (-(x + 1)) - ep * pp * (x + cc) ≠ 0)
    (eYsol : Ysol = x * (1 + ep * pp) / (x + 1 + ep * pp * (x + cc))) :
    deriv (fun pp ↦ x * (1 + ep * pp) / (x + 1 + ep * pp * (x + cc))) pp = ep * ((-x) + (x + cc) * Ysol) / ((-(x + 1)) - ep * pp * (x + cc)) := by
  subst eYsol
  have hder : HasDerivAt (fun pp ↦ x * (1 + ep * pp) / (x + 1 + ep * pp * (x + cc))) _ pp :=
    ((((hasDerivAt_id' _).const_mul ep).const_add 1).const_mul x).fun_div ((((hasDerivAt_id' _).const_mul ep).mul_const (x + cc)).const_add (x + 1)) (by positivity)
  rw [hder.deriv]
  field_simp
  ring

/-- After one iteration, the slopes obtained from two positive trial slopes mm and qq differ by the original difference mm − qq times a1·a2/((aK + ar·mm)·(aK + ar·qq)). -/
theorem difference_of_iterated_line_slopes (a1 ar a2 mm qq aK Map : ℝ) (ha1 : 0 < a1) (har : 0 < ar) (ha2 : 0 < a2) (hmm : 0 < mm)
    (hqq : 0 < qq) (eaK : aK = ar + a2) (eMap : Map = a1 * (1 + mm) / (aK + ar * mm)) :
    Map - a1 * (1 + qq) / (ar + a2 + ar * qq) = a1 * a2 * (mm - qq) / ((aK + ar * mm) * (aK + ar * qq)) := by
  subst eMap eaK
  field_simp
  ring

end IteratingTowardsAnInvariantCurveIn
